import Mathlib

/-!
# Crossing energy of a pancake stack and a Josephson vortex

In a layered superconductor (Lawrence–Doniach model, SI units), a Josephson vortex's currents displace a stack's pancake vortices against their magnetic attraction, lowering the energy. Premises: no pinning or fluctuations, s ≪ λ, (λ/γs)² ≪ 1, displacements small against γs.

Here sg is the layer spacing s, l the in-plane penetration depth λ, gg the anisotropy γ, P the flux quantum Φ₀, mu the vacuum permeability μ₀; ε = Φ₀²/(4πμ₀λ²), η = λ/(γs). q1, q2, q3 are phases of three consecutive layers and r1, r2, r3 their derivatives with respect to y, the in-plane distance from the Josephson vortex in units of γs; m is the height above it in units of s. x and z are radial and axial distances from a pancake, whose vector potential is Φ₀sb/(4πλx), with b = exp(−z/λ) − exp(−√(x²+z²)/λ). The crossing energy is −8sεη²/L, with L a logarithmic factor.
-/

open Real

namespace CrossingEnergyOfAPancakeStack

/-- For positive y and m, the derivative of the Josephson vortex's far-field phase arctan(y/m) with respect to the in-plane coordinate y is m/(m² + y²). -/
theorem far_field_phase_in_plane_derivative (y m : ℝ) (hy : 0 < y) (hm : 0 < m) :
    deriv (fun y ↦ arctan (y / m)) y = m / (m ^ 2 + y ^ 2) := by
  have hder : HasDerivAt (fun y ↦ arctan (y / m)) _ y :=
    ((hasDerivAt_id' _).div_const m).arctan
  rw [hder.deriv]
  field_simp

/-- For positive y and m, the derivative of the far-field phase arctan(y/m) with respect to the height m, treated as continuous, is −y/(m² + y²). -/
theorem far_field_phase_interlayer_derivative (y m : ℝ) (hy : 0 < y) (hm : 0 < m) :
    deriv (fun m ↦ arctan (y / m)) m = (-y) / (m ^ 2 + y ^ 2) := by
  have hder : HasDerivAt (fun m ↦ arctan (y / m)) _ m :=
    ((hasDerivAt_const _ y).fun_div (hasDerivAt_id' _) (by positivity)).arctan
  rw [hder.deriv]
  field_simp
  ring

/-- For three layers, the net Josephson sine terms of the layers, weighted by r1, r2, r3 and summed, equal the equally weighted sum of the partial derivatives of the dimensionless coupling energy 2 − cos(q2 − q1) − cos(q3 − q2) with respect to q1, q2, q3. -/
theorem three_layer_weighted_josephson_terms_eq_coupling_energy_derivative (q1 q2 q3 r1 r2 r3 : ℝ) :
    r1 * (-sin (q2 - q1)) + r2 * (sin (q2 - q1) - sin (q3 - q2)) + r3 * sin (q3 - q2) = r1 * deriv (fun q1 ↦ 2 - cos (q2 - q1) - cos (q3 - q2)) q1 + r2 * deriv (fun q2 ↦ 2 - cos (q2 - q1) - cos (q3 - q2)) q2 + r3 * deriv (fun q3 ↦ 2 - cos (q2 - q1) - cos (q3 - q2)) q3 := by
  have hder1 : HasDerivAt (fun q1 ↦ 2 - cos (q2 - q1) - cos (q3 - q2)) _ q1 :=
    (((hasDerivAt_id' _).const_sub q2).cos.const_sub 2).sub_const (cos (q3 - q2))
  have hder2 : HasDerivAt (fun q2 ↦ 2 - cos (q2 - q1) - cos (q3 - q2)) _ q2 :=
    (((hasDerivAt_id' _).sub_const q1).cos.const_sub 2).fun_sub ((hasDerivAt_id' _).const_sub q3).cos
  have hder3 : HasDerivAt (fun q3 ↦ 2 - cos (q2 - q1) - cos (q3 - q2)) _ q3 :=
    ((hasDerivAt_id' _).sub_const q2).cos.const_sub (2 - cos (q2 - q1))
  rw [hder1.deriv, hder2.deriv, hder3.deriv]
  ring

/-- The product of the flux quantum Φ₀, the sheet-current coefficient s/(μ₀λ²) and the vector-potential factor Φ₀s/(4πλx) equals εs²/(λx), the factor multiplying b in the attraction between two pancakes. -/
theorem pancake_pair_force_prefactor (x l P sg mu : ℝ) (hx : 0 < x) (hl : 0 < l) (hP : 0 < P) (hsg : 0 < sg) (hmu : 0 < mu) :
    P * (sg / (mu * l ^ 2)) * P * sg / (4 * π * l * x) = P ^ 2 / (4 * π * mu * l ^ 2) * sg ^ 2 / (l * x) := by
  ring

/-- For positive x, z and λ, the profile b/x of the force between two pancakes has the derivative exp(−r/λ)/(λr) − b/x² with respect to x, where r = √(x² + z²). -/
theorem pancake_pair_force_profile_radial_derivative (x z l : ℝ) (hx : 0 < x) (hz : 0 < z) (hl : 0 < l) :
    deriv (fun x ↦ (exp ((-z) / l) - exp ((-√(x ^ 2 + z ^ 2)) / l)) / x) x = exp ((-√(x ^ 2 + z ^ 2)) / l) / (l * √(x ^ 2 + z ^ 2)) - (exp ((-z) / l) - exp ((-√(x ^ 2 + z ^ 2)) / l)) / x ^ 2 := by
  have hder : HasDerivAt (fun x ↦ (exp ((-z) / l) - exp ((-√(x ^ 2 + z ^ 2)) / l)) / x) _ x :=
    ((((((hasDerivAt_id' _).fun_pow 2).add_const (z ^ 2)).sqrt (by positivity)).fun_neg.div_const l).exp.const_sub (exp ((-z) / l))).fun_div (hasDerivAt_id' _) (by positivity)
  rw [hder.deriv]
  field_simp
  ring

/-- The prefactor 8sεη² of the crossing energy equals 2Φ₀²/(πμ₀γ²s), in which the penetration depth has cancelled. -/
theorem crossing_energy_prefactor_independent_of_penetration_depth (l P sg mu gg : ℝ) (hl : 0 < l) (hP : 0 < P) (hsg : 0 < sg) (hmu : 0 < mu) (hgg : 0 < gg) :
    8 * sg * (P ^ 2 / (4 * π * mu * l ^ 2)) * (l / (gg * sg)) ^ 2 = 2 * P ^ 2 / (π * mu * gg ^ 2 * sg) := by
  field_simp
  ring

end CrossingEnergyOfAPancakeStack
